import Mathlib

/-!
# Burial of a suppressor in a growing nickel deposit

A flat, uniform patch of nickel grows by electrodeposition, and a suppressor (polyethyleneimine) covers the fraction x of it. The bare fraction is u = 1 − x. Bare metal grows at the fixed speed a > 0 and covered metal at the fixed speed b > 0, so the mean growth speed is a(1 − x) + bx. In the model a > b, and suppressor leaves the surface by burial in the deposit. The burial flux is B·f(x), where B is the amount buried per volume of deposit at full coverage and f(x) = x(a(1 − x) + bx) is called the burial function. In a steady state, burial balances the supply of suppressor by diffusion and adsorption. The theorems are algebra and calculus steps about f, which has the dimension of a speed.
-/

open Real

namespace BurialOfASuppressorInA

/-- At a coverage x > 0, the derivative of the burial function with respect to x is a − 2(a − b)x. -/
theorem burial_function_derivative (x a b : ℝ) (hx : 0 < x) (ha : 0 < a) (hb : 0 < b) :
    deriv (fun x ↦ x * (a * (1 - x) + b * x)) x = a - 2 * (a - b) * x := by
  have hder : HasDerivAt (fun x ↦ x * (a * (1 - x) + b * x)) _ x :=
    (hasDerivAt_id' _).fun_mul ((((hasDerivAt_id' _).const_sub 1).const_mul a).fun_add ((hasDerivAt_id' _).const_mul b))
  rw [hder.deriv]
  ring

/-- For a ≠ b, the burial function takes the value a²/(4(a − b)) at x = a/(2(a − b)), the vertex of its parabola. -/
theorem burial_function_value_at_vertex (a b : ℝ) (ha : 0 < a) (hb : 0 < b) (hne : 2 * (a - b) ≠ 0) (hne1 : 4 * (a - b) ≠ 0) :
    a / (2 * (a - b)) * (a * (1 - a / (2 * (a - b))) + b * (a / (2 * (a - b)))) = a ^ 2 / (4 * (a - b)) := by
  grind

/-- At full coverage, x = 1, the burial function equals b, the growth speed of covered metal. -/
theorem burial_function_at_full_coverage (a b : ℝ) (ha : 0 < a) (hb : 0 < b) :
    1 * (a * (1 - 1) + b * 1) = b := by
  ring

/-- For a ≠ b, the vertex value a²/(4(a − b)) of the burial function minus its full-coverage value b equals (a − 2b)²/(4(a − b)). -/
theorem vertex_value_minus_full_coverage_value (a b : ℝ) (ha : 0 < a) (hb : 0 < b) (hne : 4 * (a - b) ≠ 0) :
    a ^ 2 / (4 * (a - b)) - b = (a - 2 * b) ^ 2 / (4 * (a - b)) := by
  grind

/-- For a bare fraction u > 0, the burial function at coverage 1 − u equals b + (a − 2b)u − (a − b)u². -/
theorem burial_function_in_bare_fraction (u a b : ℝ) (hu : 0 < u) (ha : 0 < a) (hb : 0 < b) :
    (1 - u) * (a * (1 - (1 - u)) + b * (1 - u)) = b + (a - 2 * b) * u - (a - b) * u ^ 2 := by
  ring

end BurialOfASuppressorInA
